import Mathlib

/-!
# Algebraic steps in the Moreau–Yosida regularisation of a density functional on a grid

Electrons on a finite grid have constrained-search functional F and ground-state energy E(v) in potential v. For ε > 0, the Moreau–Yosida regularisation at density ρ minimises F(σ) + ‖σ−ρ‖²/(2ε) over densities σ, with the Euclidean norm. The minimiser ρ_ε defines the potential v_ε = (ρ_ε−ρ)/ε, which also maximises E(v)−⟨v,ρ⟩−ε‖v‖²/2.

Throughout, ep is ε, dl is a second regularisation parameter δ, and suffixes 1, 2 label grid points. In the factorisation, p is ‖v_δ‖ and q is ‖v_ε‖. In completing the square, (p1, p2) is σ−ρ and (q1, q2) is v_*, the least-norm potential with ground-state ensemble density ρ, assumed to exist. Along the segment, q1 and p1 are components of v_ε and of a trial potential v, and s is the weight of v. In the last identity, (p1, p2) is v_δ and (q1, q2) is v_ε.
-/

open Real

namespace AlgebraicStepsInTheMoreauYosida

/-- For positive parameters δ, ε and positive potential norms p, q, the product (p − q)(δp − εq) equals δp² + εq² − (δ + ε)pq. -/
theorem potential_norm_quadratic_factorisation (ep dl p q : ℝ) (hep : 0 < ep) (hdl : 0 < dl) (hp : 0 < p) (hq : 0 < q) :
    (p - q) * (dl * p - ep * q) = dl * p ^ 2 + ep * q ^ 2 - (dl + ep) * p * q := by
  ring

/-- On two grid points and for ε > 0, completing the square gives −⟨v_*, σ − ρ⟩ + ‖σ − ρ‖²/(2ε) = ‖σ − ρ − εv_*‖²/(2ε) − ε‖v_*‖²/2. -/
theorem density_penalty_complete_square (p1 p2 q1 q2 ep : ℝ) (hep : 0 < ep) :
    (-(q1 * p1 + q2 * p2)) + (p1 ^ 2 + p2 ^ 2) / (2 * ep) = ((p1 - ep * q1) ^ 2 + (p2 - ep * q2) ^ 2) / (2 * ep) - ep * (q1 ^ 2 + q2 ^ 2) / 2 := by
  field_simp
  ring

/-- For one component of the potential and positive ε and s, the penalty −εv²/2 at (1 − s)q1 + s·p1 equals the sum of its values at q1 and p1, weighted by 1 − s and s, plus εs(1 − s)(p1 − q1)²/2. -/
theorem potential_penalty_along_segment (p1 q1 ep s : ℝ) (hep : 0 < ep) (hs : 0 < s) :
    (-ep) * ((1 - s) * q1 + s * p1) ^ 2 / 2 = (-(1 - s)) * ep * q1 ^ 2 / 2 - s * ep * p1 ^ 2 / 2 + ep * s * (1 - s) * (p1 - q1) ^ 2 / 2 := by
  ring

/-- On two grid points and for positive δ and ε, twice the inner product of the potential difference v_δ − v_ε with the density difference δv_δ − εv_ε equals (ε + δ)‖v_δ − v_ε‖² − (ε − δ)(‖v_δ‖² − ‖v_ε‖²). -/
theorem potential_density_pairing_in_squared_norms (p1 p2 q1 q2 ep dl : ℝ) (hep : 0 < ep) (hdl : 0 < dl) :
    2 * ((p1 - q1) * (dl * p1 - ep * q1) + (p2 - q2) * (dl * p2 - ep * q2)) = (ep + dl) * ((p1 - q1) ^ 2 + (p2 - q2) ^ 2) - (ep - dl) * (p1 ^ 2 + p2 ^ 2 - q1 ^ 2 - q2 ^ 2) := by
  ring

end AlgebraicStepsInTheMoreauYosida
